import Mathlib

/-!
# Second sound in a gray phonon gas: thermal grating, driven wave and dispersion relation

Second sound is a temperature wave in a phonon gas. Here all phonons share one speed v, a normal scattering time tN and a resistive scattering time tR. The first three theorems belong to a two-mode model of energy and heat flux, whose anisotropic stress follows the flux with relaxation time τ, 1/τ = 1/tN + 1/tR. A free wave has amplitude decay rate G and angular frequency w at time t. For a driven wave, y is the angular frequency divided by Ω* = √(5/(4·τ·tR)), and z = 2·√(τ/(5·tR)).

The last theorem concerns the full kinetic equation for waves exp(ikx + st). There y is the cosine of the angle between phonon velocity and wave direction, dl = √(tN/tR), sg = s·tN/dl, Q = k·v·tN and pp = 1 + dl² + dl·sg.
-/

open Real

namespace SecondSoundInAGrayPhonon

/-- The time derivative of the grating amplitude exp(−G·t)·(cos(w·t) + (G/w)·sin(w·t)), scaled to start at 1, is −((G² + w²)/w)·exp(−G·t)·sin(w·t). -/
theorem deriv_thermal_grating_amplitude (G w t : ℝ) (hG : 0 < G) (hw : 0 < w) (ht : 0 < t) :
    deriv (fun t ↦ exp ((-G) * t) * (cos (w * t) + G / w * sin (w * t))) t = (-(G ^ 2 + w ^ 2)) / w * exp ((-G) * t) * sin (w * t) := by
  have hder : HasDerivAt (fun t ↦ exp ((-G) * t) * (cos (w * t) + G / w * sin (w * t))) _ t :=
    ((hasDerivAt_id' _).const_mul (-G)).exp.fun_mul (((hasDerivAt_id' _).const_mul w).cos.fun_add (((hasDerivAt_id' _).const_mul w).sin.const_mul (G / w)))
  rw [hder.deriv]
  field_simp
  ring

/-- For a driven wave, twice the phase of the complex wave number is arctan(z/y) + arctan(z·y). Its derivative with respect to the scaled frequency y is z·(1 − z²)·(y² − 1)/((y² + z²)·(1 + z²·y²)). -/
theorem deriv_twice_wavenumber_phase (y z : ℝ) (hy : 0 < y) (hz : 0 < z) :
    deriv (fun y ↦ arctan (z / y) + arctan (z * y)) y = z * (1 - z ^ 2) * (y ^ 2 - 1) / ((y ^ 2 + z ^ 2) * (1 + z ^ 2 * y ^ 2)) := by
  have hder : HasDerivAt (fun y ↦ arctan (z / y) + arctan (z * y)) _ y :=
    ((hasDerivAt_const _ z).fun_div (hasDerivAt_id' _) (by positivity)).arctan.fun_add ((hasDerivAt_id' _).const_mul z).arctan
  rw [hder.deriv]
  field_simp
  ring

/-- For the free wave with least damping per cycle, the squared natural frequency 5/(4·τ·tR) minus the squared decay rate 1/tR² equals 5/(4·tN·tR) + 1/(4·tR²). -/
theorem sq_frequency_at_least_damping (tN tR : ℝ) (htN : 0 < tN) (htR : 0 < tR) :
    5 * (1 / tN + 1 / tR) / (4 * tR) - 1 / tR ^ 2 = 5 / (4 * tN * tR) + 1 / (4 * tR ^ 2) := by
  ring

/-- For real positive sg and each positive direction cosine y, pp times the difference between 1 and the integrand of the dispersion relation equals dl·sg + ((1 + dl²)·Q² − 3·dl·sg·pp)·y²/(pp² + Q²·y²). -/
theorem dispersion_integrand_rearranged (y sg dl Q pp : ℝ) (hy : 0 < y) (hsg : 0 < sg) (hdl : 0 < dl) (hQ : 0 < Q)
    (epp : pp = 1 + dl ^ 2 + dl * sg) :
    pp * (1 - ((1 + dl ^ 2) * pp + 3 * dl * sg * y ^ 2) / (pp ^ 2 + Q ^ 2 * y ^ 2)) = dl * sg + ((1 + dl ^ 2) * Q ^ 2 - 3 * dl * sg * pp) * y ^ 2 / (pp ^ 2 + Q ^ 2 * y ^ 2) := by
  subst epp
  field_simp
  ring

end SecondSoundInAGrayPhonon
